import Mathlib

/-!
# Sampling Error of a Transistor Yield: Midpoint Rule and Staircase Bound

The yield of a model transistor, the fraction whose threshold voltage meets a limit, is estimated as an equal-weight average over sample points.

With one parameter, the points are the centres of equal cells of width g in the unit interval. A kinked function is zero up to its kink and rises with slope 1 beyond it. The kink lies in the lower half of a cell, at distance s from the cell's centre.

With two parameters u and v in the unit square, a pair of transistors passes if u + v < 1. This triangle is enclosed between two staircases of m vertical strips, which gives the bound 1/(2m) + 2mb on the yield error. Here b is the star discrepancy of the points: the supremum, over boxes with a corner at the origin, of the difference in magnitude between the fraction of points in the box and its area. The number m is treated as continuous.
-/

open Real

namespace SamplingErrorOfATransistorYield

/-- The midpoint value of the kinked function times the cell width, minus the triangular area under the function in that cell, equals −(g/2 − s)²/2. -/
theorem midpoint_error_in_cell_with_kink (g s : ℝ) (hg : 0 < g) (hs : 0 < s) :
    g * s - (g / 2 + s) ^ 2 / 2 = (-(g / 2 - s) ^ 2) / 2 := by
  ring

/-- For m = 1/(2√b) strips, the staircase bound on the yield error equals 2√b. -/
theorem staircase_bound_at_inverse_two_sqrt_discrepancy (b : ℝ) (hb : 0 < b) :
    1 / (2 * (1 / (2 * √b))) + 2 * (1 / (2 * √b)) * b = 2 * √b := by
  field_simp
  rw [Real.sq_sqrt (by positivity)]
  ring

end SamplingErrorOfATransistorYield
